import Mathlib

/-!
# Endoreversible engine with Newtonian heat transfer

An engine in steady flow works between a hot reservoir at absolute temperature Ta and a cold reservoir at Tb. The working fluid takes in heat at temperature x and gives off heat at temperature y. Each heat rate is proportional to the temperature difference across its contact, with constant conductance k1 on the hot side and k2 on the cold side; ks = k1·k2/(k1 + k2) is the conductance of the two contacts in series. The engine is endoreversible: entropy enters and leaves the fluid at equal rates. The ratio of the fluid temperatures is tau = y/x, the heat rate into the fluid is q = ks·(Ta − Tb/tau), and the power delivered is (1 − tau)·q.
-/

open Real

namespace EndoreversibleEngineWithNewtonianHeatTransfer

/-- With the heat input q = ks·(Ta − Tb/tau), the fluid temperature on the cold side, Tb + tau·q/k2, is tau times the fluid temperature on the hot side, Ta − q/k1. -/
theorem fluid_temperatures_have_ratio_tau (Ta Tb k1 k2 tau ks q : ℝ) (hTa : 0 < Ta) (hTb : 0 < Tb) (hk1 : 0 < k1) (hk2 : 0 < k2)
    (htau : 0 < tau) (eks : ks = k1 * k2 / (k1 + k2)) (eq : q = ks * (Ta - Tb / tau)) :
    tau * (Ta - q / k1) = Tb + tau * q / k2 := by
  subst eq eks
  field_simp
  ring

/-- The fluid temperature on the hot side, Ta − q/k1, is the mean of Ta and Tb/tau weighted by the conductances k1 and k2. -/
theorem hot_side_fluid_temperature_eq_weighted_mean (Ta Tb k1 k2 tau ks q : ℝ) (hTa : 0 < Ta) (hTb : 0 < Tb) (hk1 : 0 < k1) (hk2 : 0 < k2)
    (htau : 0 < tau) (eks : ks = k1 * k2 / (k1 + k2)) (eq : q = ks * (Ta - Tb / tau)) :
    Ta - q / k1 = (k1 * Ta + k2 * Tb / tau) / (k1 + k2) := by
  subst eq eks
  field_simp
  ring

/-- The derivative of the power with respect to the fluid temperature ratio tau, at fixed reservoir temperatures and conductances, is ks·(Tb/tau² − Ta). -/
theorem deriv_power_wrt_temperature_ratio (Ta Tb k1 k2 tau ks : ℝ) (hTa : 0 < Ta) (hTb : 0 < Tb) (hk1 : 0 < k1) (hk2 : 0 < k2)
    (htau : 0 < tau) (eks : ks = k1 * k2 / (k1 + k2)) :
    deriv (fun tau ↦ (1 - tau) * (k1 * k2 / (k1 + k2) * (Ta - Tb / tau))) tau = ks * (Tb / tau ^ 2 - Ta) := by
  subst eks
  have hder : HasDerivAt (fun tau ↦ (1 - tau) * (k1 * k2 / (k1 + k2) * (Ta - Tb / tau))) _ tau :=
    ((hasDerivAt_id' _).const_sub 1).fun_mul ((((hasDerivAt_const _ Tb).fun_div (hasDerivAt_id' _) (by positivity)).const_sub Ta).const_mul (k1 * k2 / (k1 + k2)))
  rw [hder.deriv]
  field_simp
  ring

/-- For any positive fluid temperatures x and y, the rate at which entropy leaves the fluid at y minus the rate at which it enters at x equals k1 + k2 − (k1·Ta/x + k2·Tb/y). -/
theorem entropy_rate_difference_eq (Ta Tb k1 k2 x y : ℝ) (hTa : 0 < Ta) (hTb : 0 < Tb) (hk1 : 0 < k1) (hk2 : 0 < k2)
    (hx : 0 < x) (hy : 0 < y) :
    k2 * (y - Tb) / y - k1 * (Ta - x) / x = k1 + k2 - (k1 * Ta / x + k2 * Tb / y) := by
  field_simp
  ring

/-- The expression for the upper bound on the power, k1·Ta + k2·Tb − (k1·√Ta + k2·√Tb)²/(k1 + k2), equals ks·(√Ta − √Tb)². -/
theorem power_bound_eq_series_conductance_form (Ta Tb k1 k2 ks : ℝ) (hTa : 0 < Ta) (hTb : 0 < Tb) (hk1 : 0 < k1) (hk2 : 0 < k2)
    (eks : ks = k1 * k2 / (k1 + k2)) :
    k1 * Ta + k2 * Tb - (k1 * √Ta + k2 * √Tb) ^ 2 / (k1 + k2) = ks * (√Ta - √Tb) ^ 2 := by
  subst eks
  grind

end EndoreversibleEngineWithNewtonianHeatTransfer
